import Mathlib

/-!
# Doping, thickness and on-resistance of a unipolar drift layer

A uniformly doped, fully ionised p-type drift layer blocks the total potential difference U, built-in potential included, with a peak field of at most Ek. Depletion is abrupt, and the layer conducts ohmically in the on-state, when it is neutral throughout. Here q is the elementary charge, ep the permittivity and mob the hole mobility, independent of doping.

In a non-punch-through layer the field falls to zero within the layer. Its highest permitted acceptor density is fN = ep·Ek²/(2·q·U), with depletion width fW = 2·U/Ek. At acceptor density n, bound is the specific on-resistance (resistance times area) of the thinnest such layer.

A punch-through layer with peak field Ek has thickness tp and acceptor density dp. The fraction of the peak field lost across it is a = q·dp·tp/(ep·Ek).
-/

open Real

namespace DopingThicknessAndOnResistanceOf

/-- With acceptor density fN and depletion width fW, the peak field q·fN·fW/ep equals the critical field Ek. -/
theorem peak_field_at_max_doping_eq_critical_field (q ep U Ek fN fW : ℝ) (hq : 0 < q) (hep : 0 < ep) (hU : 0 < U) (hEk : 0 < Ek)
    (efN : fN = ep * Ek ^ 2 / (2 * q * U)) (efW : fW = 2 * U / Ek) :
    q * fN * fW / ep = Ek := by
  subst efW efN
  field_simp

/-- The derivative of the thinnest non-punch-through layer's specific on-resistance with respect to the acceptor density n is −3·bound/(2·n), at fixed U. -/
theorem deriv_min_resistance_wrt_doping (q n ep mob U bound : ℝ) (hq : 0 < q) (hn : 0 < n) (hep : 0 < ep) (hmob : 0 < mob)
    (hU : 0 < U) (ebound : bound = √(2 * ep * U) / (mob * (√(q * n)) ^ 3)) :
    deriv (fun n ↦ √(2 * ep * U) / (mob * (√(q * n)) ^ 3)) n = (-3) * bound / (2 * n) := by
  subst ebound
  have hder : HasDerivAt (fun n ↦ √(2 * ep * U) / (mob * (√(q * n)) ^ 3)) _ n :=
    (hasDerivAt_const _ (√(2 * ep * U))).fun_div (((((hasDerivAt_id' _).const_mul q).sqrt (by positivity)).fun_pow 3).const_mul mob) (by positivity)
  rw [hder.deriv]
  grind

/-- The specific on-resistance tp/(q·mob·dp) of a punch-through layer with peak field Ek equals U²/(ep·mob·Ek³·a·(1 − a/2)²). -/
theorem punch_through_specific_resistance (q ep mob U Ek a tp dp : ℝ) (hq : 0 < q) (hep : 0 < ep) (hmob : 0 < mob) (hU : 0 < U)
    (hEk : 0 < Ek) (ha : 0 < a) (hne : Ek * (1 - a / 2) ≠ 0) (hne1 : q * tp ≠ 0)
    (hne2 : q * mob * dp ≠ 0) (hne3 : ep * mob * Ek ^ 3 * a * (1 - a / 2) ^ 2 ≠ 0)
    (etp : tp = U / (Ek * (1 - a / 2))) (edp : dp = a * ep * Ek / (q * tp)) :
    tp / (q * mob * dp) = U ^ 2 / (ep * mob * Ek ^ 3 * a * (1 - a / 2) ^ 2) := by
  subst edp etp
  field_simp

/-- For a = 2/3, the thickness of the punch-through layer is three quarters of fW. -/
theorem punch_through_thickness_at_two_thirds (U Ek fW : ℝ) (hU : 0 < U) (hEk : 0 < Ek) (hne : Ek * (1 - 2 / 3 / 2) ≠ 0)
    (efW : fW = 2 * U / Ek) :
    U / (Ek * (1 - 2 / 3 / 2)) = 3 * fW / 4 := by
  subst efW
  ring

/-- For a = 2/3, the acceptor density of the punch-through layer is eight ninths of fN. -/
theorem punch_through_doping_at_two_thirds (q ep U Ek fN : ℝ) (hq : 0 < q) (hep : 0 < ep) (hU : 0 < U) (hEk : 0 < Ek)
    (hne : q * (U / (Ek * (1 - 2 / 3 / 2))) ≠ 0) (hne1 : Ek * (1 - 2 / 3 / 2) ≠ 0)
    (efN : fN = ep * Ek ^ 2 / (2 * q * U)) :
    2 / 3 * ep * Ek / (q * (U / (Ek * (1 - 2 / 3 / 2)))) = 8 * fN / 9 := by
  subst efN
  field_simp
  ring

end DopingThicknessAndOnResistanceOf
